import Mathlib

/-!
# Spin–orbit occupations of the f shell and the 3d → 4f branching ratio

An f shell holds nn electrons and 14−nn holes (ħ = 1). Xs is the expectation value of X = Σ lᵢ·sᵢ; an electron contributes −2 in subshell j=5/2 and 3/2 in j=7/2. The respective subshell occupations, n5s = (3nn−2Xs)/7 and n7s = (4nn+2Xs)/7, are taken as premises. Lq and Sq are the orbital and spin quantum numbers of the Hund term, within which X = λ L·S, with λ = 1/(2Sq) below half filling and λ = −1/(2Sq) above. B0s is the fraction of the polarisation-summed 3d→4f dipole intensity (full core, one common radial integral) that leaves a j=5/2 core hole. It is taken as B0s = [(8−n7s) + (6−n5s)/15]/(14−nn), with nn ≠ 14. The theorems are algebraic identities stated for positive nn, Lq, Sq and Xs; ground states have Xs ≤ 0.
-/

open Real

namespace SpinOrbitOccupationsOfTheF

/-- For Xs > 0, the occupations of the j = 5/2 and j = 7/2 subshells add up to the electron number nn. -/
theorem subshell_occupations_sum_to_electron_number (nn Xs n5s n7s : ℝ) (hnn : 0 < nn) (hXs : 0 < Xs) (en5s : n5s = (3 * nn - 2 * Xs) / 7)
    (en7s : n7s = (4 * nn + 2 * Xs) / 7) :
    n5s + n7s = nn := by
  subst en7s en5s
  ring

/-- For Xs > 0, the occupations weighted by the one-electron values of l·s give back the spin–orbit expectation value: (3/2)·n7s − 2·n5s = Xs. -/
theorem occupations_reproduce_spin_orbit_expectation (nn Xs n5s n7s : ℝ) (hnn : 0 < nn) (hXs : 0 < Xs) (en5s : n5s = (3 * nn - 2 * Xs) / 7)
    (en7s : n7s = (4 * nn + 2 * Xs) / 7) :
    3 / 2 * n7s - 2 * n5s = Xs := by
  subst en7s en5s
  ring

/-- For Xs > 0, the occupation imbalance n7s − (4/3)·n5s equals (2/3)·Xs. -/
theorem occupation_imbalance_eq_two_thirds_spin_orbit (nn Xs n5s n7s : ℝ) (hnn : 0 < nn) (hXs : 0 < Xs) (en5s : n5s = (3 * nn - 2 * Xs) / 7)
    (en7s : n7s = (4 * nn + 2 * Xs) / 7) :
    n7s - 4 / 3 * n5s = 2 / 3 * Xs := by
  subst en7s en5s
  ring

/-- For Xs > 0, the number of holes in the j = 5/2 subshell, 6 − n5s, equals [3(14 − nn) + 2Xs]/7. -/
theorem five_halves_holes_from_spin_orbit_expectation (nn Xs n5s : ℝ) (hnn : 0 < nn) (hXs : 0 < Xs) (en5s : n5s = (3 * nn - 2 * Xs) / 7) :
    6 - n5s = (3 * (14 - nn) + 2 * Xs) / 7 := by
  subst en5s
  ring

/-- With λ = 1/(2Sq) and J = Lq − Sq, the level value λ[J(J+1) − Lq(Lq+1) − Sq(Sq+1)]/2 of X equals −(Lq + 1)/2. -/
theorem ls_spin_orbit_value_below_half_filling (Lq Sq : ℝ) (hLq : 0 < Lq) (hSq : 0 < Sq) :
    ((Lq - Sq) * (Lq - Sq + 1) - Lq * (Lq + 1) - Sq * (Sq + 1)) / 2 / (2 * Sq) = (-(Lq + 1)) / 2 := by
  field_simp
  ring

/-- With λ = −1/(2Sq) and J = Lq + Sq, the level value λ[J(J+1) − Lq(Lq+1) − Sq(Sq+1)]/2 of X equals −Lq/2. -/
theorem ls_spin_orbit_value_above_half_filling (Lq Sq : ℝ) (hLq : 0 < Lq) (hSq : 0 < Sq) :
    (-((Lq + Sq) * (Lq + Sq + 1) - Lq * (Lq + 1) - Sq * (Sq + 1))) / 2 / (2 * Sq) = (-Lq) / 2 := by
  field_simp
  ring

/-- The value −12 of X for a full j = 5/2 subshell, plus 3/2 for each of the nn − 6 further electrons, equals −3/2 times the hole number 14 − nn. -/
theorem jj_spin_orbit_value_in_terms_of_holes (nn : ℝ) (hnn : 0 < nn) :
    (-12) + 3 / 2 * (nn - 6) = (-(3 / 2)) * (14 - nn) := by
  ring

/-- For Xs > 0 and nn ≠ 14, the branching ratio B0s equals 3/5 minus 4/15 times the spin–orbit expectation value per hole, Xs/(14 − nn). -/
theorem branching_ratio_from_spin_orbit_expectation (nn Xs n5s n7s B0s : ℝ) (hnn : 0 < nn) (hXs : 0 < Xs) (hne : 14 - nn ≠ 0)
    (en5s : n5s = (3 * nn - 2 * Xs) / 7) (en7s : n7s = (4 * nn + 2 * Xs) / 7)
    (eB0s : B0s = (8 - n7s + (6 - n5s) / 15) / (14 - nn)) :
    B0s = 3 / 5 - 4 / 15 * Xs / (14 - nn) := by
  subst eB0s en7s en5s
  field_simp
  ring

/-- For Xs > 0 and nn ≠ 14, the branching ratio B0s equals 3/5 minus 2/5 times the occupation imbalance per hole, (n7s − (4/3)·n5s)/(14 − nn). -/
theorem branching_ratio_from_occupation_imbalance (nn Xs n5s n7s B0s : ℝ) (hnn : 0 < nn) (hXs : 0 < Xs) (hne : 14 - nn ≠ 0)
    (en5s : n5s = (3 * nn - 2 * Xs) / 7) (en7s : n7s = (4 * nn + 2 * Xs) / 7)
    (eB0s : B0s = (8 - n7s + (6 - n5s) / 15) / (14 - nn)) :
    B0s = 3 / 5 - 2 / 5 * (n7s - 4 / 3 * n5s) / (14 - nn) := by
  subst eB0s en7s en5s
  field_simp
  ring

/-- For Xs > 0 and nn ≠ 14, the j = 5/2 occupation follows from the branching ratio and the hole number as n5s = 6 − (15/14)(14 − nn)(1 − B0s). -/
theorem five_halves_occupation_from_branching_ratio (nn Xs n5s n7s B0s : ℝ) (hnn : 0 < nn) (hXs : 0 < Xs) (hne : 14 - nn ≠ 0)
    (en5s : n5s = (3 * nn - 2 * Xs) / 7) (en7s : n7s = (4 * nn + 2 * Xs) / 7)
    (eB0s : B0s = (8 - n7s + (6 - n5s) / 15) / (14 - nn)) :
    6 - 15 / 14 * (14 - nn) * (1 - B0s) = n5s := by
  subst eB0s en7s en5s
  field_simp
  ring

end SpinOrbitOccupationsOfTheF
